import Mathlib

/-!
# Hubbard dimer: Hartree–Fock energies, spin projection and the diradical index

In the Hubbard dimer, two electrons occupy two equivalent orthonormal site orbitals, with hopping matrix element −t (t > 0) and on-site repulsion U > 0. An unrestricted Hartree–Fock determinant has one ↑ and one ↓ electron in orbitals with overlap T.

The following results are taken as given. The determinant's energy is E(θ,χ) = −2t·cos(2θ)·cos(2χ) + (U/2)(cos²(2θ) + sin²(2χ)), where θ and χ are orbital mixing angles in the triplet and singlet directions, and T = cos(2θ). For U > 2t the lowest determinant breaks spin symmetry, with χ = 0 and T = 2t/U. Its singlet component has weight (1+T²)/2, and its triplet component has zero energy. The diradical index y = 1−2T/(1+T²) is the smaller natural occupation of the normalised singlet. The exact ground-state energy is E₀ = [U−√(U²+16t²)]/2.
-/

open Real

namespace HubbardDimerHartreeFockEnergiesSpin

/-- At θ = χ = 0, the restricted determinant with both electrons in the bonding orbital, the energy E(θ,χ) equals −2t + U/2. -/
theorem restricted_energy_at_zero_mixing_angles (t U : ℝ) (ht : 0 < t) (hU : 0 < U) :
    (-2) * t * cos (2 * 0) * cos (2 * 0) + U / 2 * ((cos (2 * 0)) ^ 2 + (sin (2 * 0)) ^ 2) = (-2) * t + U / 2 := by
  norm_num

/-- The determinant's energy at χ = 0, −2tT + UT²/2, equals (U/2)(T − 2t/U)² − 2t²/U, a parabola in the overlap T with its vertex at T = 2t/U. -/
theorem energy_in_overlap_completed_square (t U T : ℝ) (ht : 0 < t) (hU : 0 < U) (hT : 0 < T) :
    (-2) * t * T + U * T ^ 2 / 2 = U / 2 * (T - 2 * t / U) ^ 2 - 2 * t ^ 2 / U := by
  field_simp
  ring

/-- The restricted energy −2t + U/2 minus the broken-symmetry energy −2t²/U equals (U − 2t)²/(2U). -/
theorem restricted_minus_broken_symmetry_energy (t U : ℝ) (ht : 0 < t) (hU : 0 < U) :
    (-2) * t + U / 2 + 2 * t ^ 2 / U = (U - 2 * t) ^ 2 / (2 * U) := by
  field_simp
  ring

/-- At the overlap T = 2t/U, the expression 1 − 2T/(1 + T²) for the diradical index equals (U − 2t)²/(U² + 4t²). -/
theorem diradical_index_at_broken_symmetry_overlap (t U : ℝ) (ht : 0 < t) (hU : 0 < U) :
    1 - 2 * (2 * t / U) / (1 + (2 * t / U) ^ 2) = (U - 2 * t) ^ 2 / (U ^ 2 + 4 * t ^ 2) := by
  field_simp
  ring

/-- At the overlap T = 2t/U, the spin-projected energy, written as the determinant's energy −2tT + UT²/2 divided by the singlet weight (1 + T²)/2, equals −4t²U/(U² + 4t²). -/
theorem projected_energy_at_broken_symmetry_overlap (t U : ℝ) (ht : 0 < t) (hU : 0 < U) :
    ((-2) * t * (2 * t / U) + U * (2 * t / U) ^ 2 / 2) / ((1 + (2 * t / U) ^ 2) / 2) = (-4) * t ^ 2 * U / (U ^ 2 + 4 * t ^ 2) := by
  field_simp
  ring

/-- With the derivative of the exact ground-state energy taken at fixed U, 1 + (1/2)·dE₀/dt equals 1 − 4t/√(U² + 16t²), the expression for the smaller natural occupation of the ground state. -/
theorem one_add_half_hopping_derivative_of_ground_energy (t U : ℝ) (ht : 0 < t) (hU : 0 < U) :
    1 + deriv (fun t ↦ (U - √(U ^ 2 + 16 * t ^ 2)) / 2) t / 2 = 1 - 4 * t / √(U ^ 2 + 16 * t ^ 2) := by
  have hder : HasDerivAt (fun t ↦ (U - √(U ^ 2 + 16 * t ^ 2)) / 2) _ t :=
    ((((((hasDerivAt_id' _).fun_pow 2).const_mul 16).const_add (U ^ 2)).sqrt (by positivity)).const_sub U).div_const 2
  rw [hder.deriv]
  ring

end HubbardDimerHartreeFockEnergiesSpin
